import Mathlib

/-!
# Finite-size corrections for a charged defect with frozen ions

A point-like defect sits in a periodic cubic cell of a linear dielectric with scalar permittivities. Electrons respond at once; ions can be frozen. Charges are in units of e.

ei is the high-frequency relative permittivity, x the ionic susceptibility (an ionic polarisation P costs the energy density P²/(2ε₀x)), and es = ei + x the static relative permittivity. q is the defect charge and s the ionic polarisation charge before electronic screening. The electrostatic energy is proportional to the energy factor (q + s)²/ei + s²/x.

For ions relaxed at defect charge p and then frozen, the ionic charge is sp = −p(1 − ei/es). The finite-size correction, added to the cell's energy to give that of the isolated defect, is proportional to B = p²/es + 2p(q − p)/es + (q − p)²/ei.
-/

open Real

namespace FiniteSizeCorrectionsForACharged

/-- For a fixed defect charge q, the derivative of the energy factor with respect to the ionic charge s is zero at s = −qx/(ei + x). -/
theorem energy_factor_stationary_at_relaxed_ionic_charge (ei x q : ℝ) (hei : 0 < ei) (hx : 0 < x) :
    deriv (fun s ↦ (q + s) ^ 2 / ei + s ^ 2 / x) ((-q) * x / (ei + x)) = 0 := by
  have hder : HasDerivAt (fun s ↦ (q + s) ^ 2 / ei + s ^ 2 / x) _ ((-q) * x / (ei + x)) :=
    ((((hasDerivAt_id' _).const_add q).fun_pow 2).div_const ei).fun_add (((hasDerivAt_id' _).fun_pow 2).div_const x)
  rw [hder.deriv]
  field_simp
  ring

/-- At the ionic charge −qx/(ei + x), the energy factor equals q²/(ei + x), as for a charge q in a medium of permittivity ei + x. -/
theorem relaxed_energy_factor_eq_static_screening (ei x q : ℝ) (hei : 0 < ei) (hx : 0 < x) :
    (q + (-q) * x / (ei + x)) ^ 2 / ei + ((-q) * x / (ei + x)) ^ 2 / x = q ^ 2 / (ei + x) := by
  field_simp
  ring

end FiniteSizeCorrectionsForACharged
